import Mathlib

/-!
# Two algebraic steps for hydrogen release from a harmonic vibrational ladder

A bond to hydrogen is modelled as a harmonic ladder. It climbs from level n at rate (n + 1)·us, falls at rate n·vs, and releases its hydrogen on first reaching level N. Here us is the rate for 0 → 1 and vs the rate for 1 → 0, with us < vs.

In the first theorem, k is the release level N and i is a summation index. The mean release time contains sums of terms k/(k − i), which are compared with i + 1.

In the second theorem, k is a level index. For the closed ladder without release, the differences d(k) between components k + 1 and k of a left eigenvector of the rate matrix, with decay rate μ, obey μ·d(k) = (k + 1)(us + vs)·d(k) − (k + 2)·us·d(k + 1) − k·vs·d(k − 1).

Both theorems take all variables as positive reals.
-/

open Real

namespace TwoAlgebraicStepsForHydrogenRelease

/-- The cross-multiplied difference between i + 1 and the release-time term k/(k − i), namely (i + 1)(k − i) − k, equals i(k − 1 − i). -/
theorem release_time_term_cross_difference_factors (k i : ℝ) (hk : 0 < k) (hi : 0 < i) :
    (i + 1) * (k - i) - k = i * (k - 1 - i) := by
  ring

/-- At level k > 0, the three coefficients (k + 1)(us + vs), −(k + 2)·us and −k·vs of the equation for the eigenvector differences add up to vs − us, the downward minus the upward rate of the lowest step. -/
theorem difference_equation_coefficients_sum_to_down_minus_up_rate (us vs k : ℝ) (hus : 0 < us) (hvs : 0 < vs) (hk : 0 < k) :
    (k + 1) * (us + vs) - (k + 2) * us - k * vs = vs - us := by
  ring

end TwoAlgebraicStepsForHydrogenRelease
